import Mathlib

/-!
# Surface recombination of photocarriers in silicon under steady light

Steady light creates electron–hole pairs in implanted silicon. Uniform crystal fills x > 0, where x is the depth below the inner edge of a damaged surface layer. The excess pair density n(x) is taken to obey D·n″ − D·q²·n + a·P·exp(−a·x) = 0 and to stay bounded at depth. The damaged layer consumes pairs at the rate S·n(0) per unit area.

D is the pair diffusivity, a the absorption coefficient of the light and S the surface recombination velocity. P is the photon flux absorbed at x > 0, with one pair created per photon. q = 1/√(D·τ) is the inverse diffusion length, where τ is the bulk lifetime of the pairs.
-/

open Real

namespace SurfaceRecombinationOfPhotocarriersInSilicon

/-- For q ≠ a, the pair density composed of exp(−a·x) and exp(−q·x) satisfies D·n′(0) = S·n(0). The diffusion flux into the damaged layer equals the rate per unit area at which pairs are consumed there. -/
theorem surface_flux_balance_of_two_exponential_profile (a D S q P : ℝ) (ha : 0 < a) (hD : 0 < D) (hS : 0 < S) (hq : 0 < q) (hP : 0 < P)
    (hne : D * (q ^ 2 - a ^ 2) ≠ 0) :
    D * deriv (fun x ↦ a * P / (D * (q ^ 2 - a ^ 2)) * (exp ((-a) * x) - (D * a + S) / (D * q + S) * exp ((-q) * x))) 0 = S * (a * P / (D * (q ^ 2 - a ^ 2)) * (exp ((-a) * 0) - (D * a + S) / (D * q + S) * exp ((-q) * 0))) := by
  have hder : HasDerivAt (fun x ↦ a * P / (D * (q ^ 2 - a ^ 2)) * (exp ((-a) * x) - (D * a + S) / (D * q + S) * exp ((-q) * x))) _ 0 :=
    (((hasDerivAt_id' _).const_mul (-a)).exp.fun_sub (((hasDerivAt_id' _).const_mul (-q)).exp.const_mul ((D * a + S) / (D * q + S)))).const_mul (a * P / (D * (q ^ 2 - a ^ 2)))
  rw [hder.deriv]
  field_simp
  ring

/-- The pair density for the case q = a, a linear function of depth times exp(−a·x), satisfies the same surface condition D·n′(0) = S·n(0). -/
theorem surface_flux_balance_of_profile_for_q_eq_a (a D S P : ℝ) (ha : 0 < a) (hD : 0 < D) (hS : 0 < S) (hP : 0 < P) :
    D * deriv (fun x ↦ P / (2 * D) * (x + D / (D * a + S)) * exp ((-a) * x)) 0 = S * (P / (2 * D) * (0 + D / (D * a + S)) * exp ((-a) * 0)) := by
  have hder : HasDerivAt (fun x ↦ P / (2 * D) * (x + D / (D * a + S)) * exp ((-a) * x)) _ 0 :=
    (((hasDerivAt_id' _).add_const (D / (D * a + S))).const_mul (P / (2 * D))).fun_mul ((hasDerivAt_id' _).const_mul (-a)).exp
  rw [hder.deriv]
  field_simp
  ring

end SurfaceRecombinationOfPhotocarriersInSilicon
